import Mathlib

/-!
# Fold of a driven torsional oscillator: drive strength and potential difference

A damped torsional oscillator with a cubic restoring torque is driven periodically. In the scaled equation for its slowly varying amplitude, a stationary vibration with squared amplitude r obeys r[1 + (r − Ω)²] = f², where f is the scaled drive torque and Ω the detuning divided by the damping rate. At a fold two stationary states merge. There rr is the value of r, b = Ω − rr, and the fold condition gives rr = (1 + b²)/(2b), so that Ω = (1 + b²)/(2b) + b.

Near the upper fold, one slow variable q follows the noise-free equation dq/dσ = m − q², with σ the time multiplied by the damping rate. Its potential is U(q) = −m q + q³/3, and m > 0 is proportional to the excess of the drive over its fold value. Two positions of q have the midpoint g and the separation z.
-/

open Real

namespace FoldOfADrivenTorsionalOscillator

/-- At the fold value of the squared amplitude, the stationary-state relation gives the squared scaled drive (1 + b²)²/(2b). -/
theorem squared_drive_at_fold (b rr : ℝ) (hb : 0 < b) (err : rr = (1 + b ^ 2) / (2 * b)) :
    rr * (1 + (rr - ((1 + b ^ 2) / (2 * b) + b)) ^ 2) = (1 + b ^ 2) ^ 2 / (2 * b) := by
  subst err
  ring

/-- The potential at g − z/2 minus the potential at g + z/2 equals m z − g² z − z³/12. -/
theorem potential_difference_from_midpoint_and_separation (z m g : ℝ) (hz : 0 < z) (hm : 0 < m) :
    (-m) * (g - z / 2) + (g - z / 2) ^ 3 / 3 - ((-m) * (g + z / 2) + (g + z / 2) ^ 3 / 3) = m * z - g ^ 2 * z - z ^ 3 / 12 := by
  ring

end FoldOfADrivenTorsionalOscillator
